import Mathlib

/-!
# Time per operation in a pipeline with hazards

Logic of total delay Ds is cut into Ns equal stages, each adding register overhead ts, so the clock period is ts + Ds/Ns. Operations issue in order, at most one per cycle. An operation needing its predecessor's result loses Ns cycles (a hazard), or Ns − 1 if results are forwarded, skipping the one-cycle register write. The mean time per operation is the clock period times the mean cycles per operation.

Without forwarding, one operation in every ms is dependent; more generally, hs·Ns cycles are lost per operation on average, with hs independent of depth (hs = 1/ms in the periodic case). With forwarding, ps is the fraction of dependent operations. xs is the ratio of Ns to the optimal real depth √(Ds/(hs·ts)). All variables, including Ns and ms, are treated as positive reals.
-/

open Real

namespace TimePerOperationInAPipeline

/-- The time of a group, ms issue cycles plus a wait lasting Ds + Ns·ts, divided by its ms operations equals the clock period times 1 + Ns/ms. -/
theorem group_time_per_operation_eq_period_mul_cycles (Ds ts Ns ms : ℝ) (hDs : 0 < Ds) (hts : 0 < ts) (hNs : 0 < Ns) (hms : 0 < ms) :
    (ms * (ts + Ds / Ns) + Ds + Ns * ts) / ms = (ts + Ds / Ns) * (1 + Ns / ms) := by
  field_simp
  ring

/-- With one dependent operation in every ms, the mean time per operation is the sum of the depth-independent part ts + Ds/ms, the logic delay per stage Ds/Ns and the overhead from waits Ns·ts/ms. -/
theorem time_per_operation_four_terms (Ds ts Ns ms : ℝ) (hDs : 0 < Ds) (hts : 0 < ts) (hNs : 0 < Ns) (hms : 0 < ms) :
    (ts + Ds / Ns) * (1 + Ns / ms) = ts + Ds / ms + Ds / Ns + Ns * ts / ms := by
  field_simp
  ring

/-- The derivative of the mean time per operation (ts + Ds/Ns)(1 + hs·Ns) with respect to the depth Ns is hs·ts − Ds/Ns². -/
theorem deriv_time_per_operation_wrt_depth (Ds ts hs Ns : ℝ) (hDs : 0 < Ds) (hts : 0 < ts) (hhs : 0 < hs) (hNs : 0 < Ns) :
    deriv (fun Ns ↦ (ts + Ds / Ns) * (1 + hs * Ns)) Ns = hs * ts - Ds / Ns ^ 2 := by
  have hder : HasDerivAt (fun Ns ↦ (ts + Ds / Ns) * (1 + hs * Ns)) _ Ns :=
    (((hasDerivAt_const _ Ds).fun_div (hasDerivAt_id' _) (by positivity)).const_add ts).fun_mul (((hasDerivAt_id' _).const_mul hs).const_add 1)
  rw [hder.deriv]
  field_simp
  ring

/-- Going from Ns to Ns + 1 stages changes the mean time per operation by hs·ts − Ds/(Ns(Ns + 1)). -/
theorem time_change_on_adding_one_stage (Ds ts hs Ns : ℝ) (hDs : 0 < Ds) (hts : 0 < ts) (hhs : 0 < hs) (hNs : 0 < Ns) :
    (ts + Ds / (Ns + 1)) * (1 + hs * (Ns + 1)) - (ts + Ds / Ns) * (1 + hs * Ns) = hs * ts - Ds / (Ns * (Ns + 1)) := by
  field_simp
  ring

/-- For a depth xs times the optimal one, the two expressions (xs + 1/xs − 2)/4 and (xs − 1)²/(4·xs) for the bound on the relative excess time are equal. -/
theorem depth_ratio_excess_expression_as_square (xs : ℝ) (hxs : 0 < xs) :
    (xs + 1 / xs - 2) / 4 = (xs - 1) ^ 2 / (4 * xs) := by
  field_simp
  ring

/-- For ps ≠ 1, the mean time per operation with forwarding, (ts + Ds/Ns)(1 + ps(Ns − 1)), equals 1 − ps times the expression without forwarding taken at hs = ps/(1 − ps). -/
theorem forwarding_time_eq_scaled_hazard_form (Ds ts Ns ps : ℝ) (hDs : 0 < Ds) (hts : 0 < ts) (hNs : 0 < Ns) (hps : 0 < ps)
    (hne : 1 - ps ≠ 0) :
    (ts + Ds / Ns) * (1 + ps * (Ns - 1)) = (1 - ps) * (ts + Ds / Ns) * (1 + ps * Ns / (1 - ps)) := by
  field_simp
  ring

/-- When every operation is dependent and there is no forwarding, the time per operation, 1 + Ns clock periods, equals the delay Ds + Ns·ts through all stages plus one clock period for the write. -/
theorem all_dependent_time_eq_pipeline_delay_add_write_cycle (Ds ts Ns : ℝ) (hDs : 0 < Ds) (hts : 0 < ts) (hNs : 0 < Ns) :
    (ts + Ds / Ns) * (1 + Ns) = Ds + Ns * ts + (ts + Ds / Ns) := by
  field_simp
  ring

end TimePerOperationInAPipeline
